import Mathlib

/-!
# A work potential for a rectangular cell at constant volume under constant Cauchy stress

A rectangular simulation cell is loaded by a uniform, constant Cauchy stress, with its edges along the principal axes. The principal stresses are s1, s2, s3 (tension positive), and the corresponding edge lengths are x, y, Lthree. The volume is constrained to the constant value Vc, so Lthree = Vc/(x·y), and only x and y vary independently. The forces on the faces do the work

ω = s1·y·Lthree dx + s2·x·Lthree dy + s3·x·y dLthree.

With fixed reference lengths la, lb, lc and the natural logarithm log, define

Φ = Vc·(s1·log(x/la) + s2·log(y/lb) + s3·log(Lthree/lc)).

All lengths and the volume are positive. The theorems compare the partial derivatives of Φ with the coefficients of dx and dy in ω on this constant-volume family of cells, with Lthree treated as a function of x and y.
-/

open Real

namespace AWorkPotentialForARectangular

/-- At fixed volume Vc and fixed edge y, the derivative of Φ with respect to the edge x is s1·y·Lthree + s3·x·y·∂Lthree/∂x. This is the work of the applied stress per unit change of x, including the work from the accompanying change of the third edge. -/
theorem constant_volume_potential_deriv_first_edge_eq_work_coefficient (s1 s2 s3 x y la lb lc Vc Lthree : ℝ) (hx : 0 < x) (hy : 0 < y) (hla : 0 < la)
    (hlb : 0 < lb) (hlc : 0 < lc) (hVc : 0 < Vc) (eLthree : Lthree = Vc / (x * y)) :
    deriv (fun x ↦ Vc * (s1 * log (x / la) + s2 * log (y / lb) + s3 * log (Vc / (x * y) / lc))) x = s1 * y * Lthree + s3 * x * y * deriv (fun x ↦ Vc / (x * y)) x := by
  subst eLthree
  have hder1 : HasDerivAt (fun x ↦ Vc * (s1 * log (x / la) + s2 * log (y / lb) + s3 * log (Vc / (x * y) / lc))) _ x :=
    ((((((hasDerivAt_id' _).div_const la).log (by positivity)).const_mul s1).add_const (s2 * log (y / lb))).fun_add (((((hasDerivAt_const _ Vc).fun_div ((hasDerivAt_id' _).mul_const y) (by positivity)).div_const lc).log (by positivity)).const_mul s3)).const_mul Vc
  have hder2 : HasDerivAt (fun x ↦ Vc / (x * y)) _ x :=
    (hasDerivAt_const _ Vc).fun_div ((hasDerivAt_id' _).mul_const y) (by positivity)
  rw [hder1.deriv, hder2.deriv]
  field_simp

/-- At fixed volume Vc and fixed edge x, the derivative of Φ with respect to the edge y is s2·x·Lthree + s3·x·y·∂Lthree/∂y. This is the work of the applied stress per unit change of y, including the work from the accompanying change of the third edge. -/
theorem constant_volume_potential_deriv_second_edge_eq_work_coefficient (s1 s2 s3 x y la lb lc Vc Lthree : ℝ) (hx : 0 < x) (hy : 0 < y) (hla : 0 < la)
    (hlb : 0 < lb) (hlc : 0 < lc) (hVc : 0 < Vc) (eLthree : Lthree = Vc / (x * y)) :
    deriv (fun y ↦ Vc * (s1 * log (x / la) + s2 * log (y / lb) + s3 * log (Vc / (x * y) / lc))) y = s2 * x * Lthree + s3 * x * y * deriv (fun y ↦ Vc / (x * y)) y := by
  subst eLthree
  have hder1 : HasDerivAt (fun y ↦ Vc * (s1 * log (x / la) + s2 * log (y / lb) + s3 * log (Vc / (x * y) / lc))) _ y :=
    ((((((hasDerivAt_id' _).div_const lb).log (by positivity)).const_mul s2).const_add (s1 * log (x / la))).fun_add (((((hasDerivAt_const _ Vc).fun_div ((hasDerivAt_id' _).const_mul x) (by positivity)).div_const lc).log (by positivity)).const_mul s3)).const_mul Vc
  have hder2 : HasDerivAt (fun y ↦ Vc / (x * y)) _ y :=
    (hasDerivAt_const _ Vc).fun_div ((hasDerivAt_id' _).const_mul x) (by positivity)
  rw [hder1.deriv, hder2.deriv]
  field_simp

end AWorkPotentialForARectangular
